import Mathlib

/-!
# Negative-ion damping rate in the attachment instability at large electronegativity

A quasineutral discharge of electrons and immobile positive and negative ions carries a fixed current density. Electrons attach and ionise; negative ions are lost by detachment and by recombination with positive ions. Linearising about the steady state, a perturbation of the negative-ion density is damped at the rate γ = ν_a/α + ν_i/(1 + α), which is taken as given here. The electronegativity α is the steady ratio of negative-ion density to electron density.

In the theorems, a is the attachment frequency per electron ν_a, b is the ionisation frequency per electron ν_i, eps is the inverse electronegativity 1/α, and gme is γ written in terms of eps. Both a and b are positive. The derivative is taken with respect to eps at fixed a and b, and eps = 0 corresponds to infinite electronegativity.
-/

open Real

namespace NegativeIonDampingRateInThe

/-- For positive electronegativity α = 1/eps, the ion damping rate a/α + b/(1 + α) equals a·eps + b·eps/(1 + eps). -/
theorem ion_damping_in_inverse_electronegativity (a b eps gme : ℝ) (ha : 0 < a) (hb : 0 < b) (heps : 0 < eps)
    (egme : gme = a * eps + b * eps / (1 + eps)) :
    a / (1 / eps) + b / (1 + 1 / eps) = gme := by
  subst egme
  field_simp
  ring

/-- At eps = 0, the derivative of the ion damping rate a·eps + b·eps/(1 + eps) with respect to the inverse electronegativity eps is a + b, the sum of the attachment and ionisation frequencies. -/
theorem ion_damping_slope_at_zero_inverse_electronegativity (a b : ℝ) (ha : 0 < a) (hb : 0 < b) :
    deriv (fun eps ↦ a * eps + b * eps / (1 + eps)) 0 = a + b := by
  have hder : HasDerivAt (fun eps ↦ a * eps + b * eps / (1 + eps)) _ 0 :=
    ((hasDerivAt_id' _).const_mul a).fun_add (((hasDerivAt_id' _).const_mul b).fun_div ((hasDerivAt_id' _).const_add 1) (by positivity))
  rw [hder.deriv]
  ring

end NegativeIonDampingRateInThe
